import Mathlib

/-!
# Germane decomposition in the Lindemann fall-off: reaction order and apparent activation energy

Germane decomposes in a uniform ideal gas by the Lindemann mechanism: collisions energise molecules (rate coefficient k1) or de-energise them (km), and energised molecules decompose (k2). Energised molecules are few and in steady state; all collision partners are equally efficient.

Ms is the total number density, xs the germane mole fraction, Ts the temperature, Rs the gas constant. q0 = k1 is the second-order low-pressure coefficient, qi = k1·k2/km the high-pressure coefficient, and ks = q0·Ms·qi/(q0·Ms+qi) the first-order coefficient. The rate per volume is ks·xs·Ms. Prs = q0·Ms/qi is the reduced pressure and ws = 1/(1+Prs) the weight.

q0T and qiT are q0 and qi in Arrhenius form, with constant prefactors A0, Ainf and constant molar activation energies e0, ei. kTs, PrT, wT are the corresponding ks, Prs, ws. EMs = (e0+PrT·ei)/(1+PrT) is the apparent activation energy at fixed Ms. All quantities are positive.
-/

open Real

namespace GermaneDecompositionInTheLindemannFall

/-- With low-pressure coefficient k1 and high-pressure coefficient k1·k2/km, the fall-off form of the first-order coefficient equals the steady-state expression k2·k1·Ms/(km·Ms + k2). -/
theorem falloff_form_eq_steady_state_coefficient (k1 km k2 Ms : ℝ) (hk1 : 0 < k1) (hkm : 0 < km) (hk2 : 0 < k2) (hMs : 0 < Ms) :
    k1 * Ms * (k1 * k2 / km) / (k1 * Ms + k1 * k2 / km) = k2 * k1 * Ms / (km * Ms + k2) := by
  field_simp

/-- The first-order coefficient is the high-pressure coefficient multiplied by Prs/(1 + Prs). -/
theorem coefficient_in_terms_of_reduced_pressure (Ms q0 qi Prs ks : ℝ) (hMs : 0 < Ms) (hq0 : 0 < q0) (hqi : 0 < qi)
    (ePrs : Prs = q0 * Ms / qi) (eks : ks = q0 * Ms * qi / (q0 * Ms + qi)) :
    ks = qi * Prs / (1 + Prs) := by
  subst eks ePrs
  field_simp
  ring

/-- The reciprocal of the first-order coefficient is the sum of the reciprocals of its low-pressure form q0·Ms and the high-pressure coefficient qi. -/
theorem reciprocal_coefficient_eq_sum_of_reciprocals (Ms q0 qi ks : ℝ) (hMs : 0 < Ms) (hq0 : 0 < q0) (hqi : 0 < qi)
    (eks : ks = q0 * Ms * qi / (q0 * Ms + qi)) :
    1 / ks = 1 / (q0 * Ms) + 1 / qi := by
  subst eks
  field_simp
  ring

/-- The ratio of the first-order coefficient to its low-pressure form q0·Ms equals the weight ws. -/
theorem ratio_to_low_pressure_form_eq_weight (Ms q0 qi ks Prs ws : ℝ) (hMs : 0 < Ms) (hq0 : 0 < q0) (hqi : 0 < qi)
    (eks : ks = q0 * Ms * qi / (q0 * Ms + qi)) (ePrs : Prs = q0 * Ms / qi)
    (ews : ws = 1 / (1 + Prs)) :
    ks / (q0 * Ms) = ws := by
  subst ews ePrs eks
  field_simp
  ring

/-- The ratio of the first-order coefficient to the high-pressure coefficient equals 1 − ws. -/
theorem ratio_to_high_pressure_coefficient_eq_one_sub_weight (Ms q0 qi ks Prs ws : ℝ) (hMs : 0 < Ms) (hq0 : 0 < q0) (hqi : 0 < qi)
    (eks : ks = q0 * Ms * qi / (q0 * Ms + qi)) (ePrs : Prs = q0 * Ms / qi)
    (ews : ws = 1 / (1 + Prs)) :
    ks / qi = 1 - ws := by
  subst ews ePrs eks
  field_simp
  ring

/-- The weight, written with the coefficients of the elementary steps, equals k2/(k2 + km·Ms), the probability that an energised molecule decomposes before a collision de-energises it. -/
theorem weight_eq_decomposition_probability (k1 km k2 Ms : ℝ) (hk1 : 0 < k1) (hkm : 0 < km) (hk2 : 0 < k2) (hMs : 0 < Ms) :
    1 / (1 + k1 * Ms / (k1 * k2 / km)) = k2 / (k2 + km * Ms) := by
  field_simp

/-- At fixed total number density and high-pressure coefficient, the logarithmic derivative ∂ln ks/∂ln q0 equals the weight ws. -/
theorem sensitivity_to_low_pressure_coefficient_eq_weight (Ms q0 qi Prs ws : ℝ) (hMs : 0 < Ms) (hq0 : 0 < q0) (hqi : 0 < qi)
    (ePrs : Prs = q0 * Ms / qi) (ews : ws = 1 / (1 + Prs)) :
    q0 * deriv (fun q0 ↦ log (q0 * Ms * qi / (q0 * Ms + qi))) q0 = ws := by
  subst ews ePrs
  have hder : HasDerivAt (fun q0 ↦ log (q0 * Ms * qi / (q0 * Ms + qi))) _ q0 :=
    ((((hasDerivAt_id' _).mul_const Ms).mul_const qi).fun_div (((hasDerivAt_id' _).mul_const Ms).add_const qi) (by positivity)).log (by positivity)
  rw [hder.deriv]
  field_simp
  ring

/-- At fixed total number density and low-pressure coefficient, the logarithmic derivative ∂ln ks/∂ln qi equals 1 − ws. -/
theorem sensitivity_to_high_pressure_coefficient_eq_one_sub_weight (Ms q0 qi Prs ws : ℝ) (hMs : 0 < Ms) (hq0 : 0 < q0) (hqi : 0 < qi)
    (ePrs : Prs = q0 * Ms / qi) (ews : ws = 1 / (1 + Prs)) :
    qi * deriv (fun qi ↦ log (q0 * Ms * qi / (q0 * Ms + qi))) qi = 1 - ws := by
  subst ews ePrs
  have hder : HasDerivAt (fun qi ↦ log (q0 * Ms * qi / (q0 * Ms + qi))) _ qi :=
    (((hasDerivAt_id' _).const_mul (q0 * Ms)).fun_div ((hasDerivAt_id' _).const_add (q0 * Ms)) (by positivity)).log (by positivity)
  rw [hder.deriv]
  field_simp
  ring

/-- At fixed mole fraction and fixed q0 and qi, the order of the rate in the total number density, ∂ln(ks·xs·Ms)/∂ln Ms, is 1 + 1/(1 + Prs). -/
theorem order_of_rate_in_total_density (Ms q0 qi xs Prs : ℝ) (hMs : 0 < Ms) (hq0 : 0 < q0) (hqi : 0 < qi) (hxs : 0 < xs)
    (ePrs : Prs = q0 * Ms / qi) :
    Ms * deriv (fun Ms ↦ log (q0 * Ms * qi / (q0 * Ms + qi) * xs * Ms)) Ms = 1 + 1 / (1 + Prs) := by
  subst ePrs
  have hder : HasDerivAt (fun Ms ↦ log (q0 * Ms * qi / (q0 * Ms + qi) * xs * Ms)) _ Ms :=
    ((((((hasDerivAt_id' _).const_mul q0).mul_const qi).fun_div (((hasDerivAt_id' _).const_mul q0).add_const qi) (by positivity)).mul_const xs).fun_mul (hasDerivAt_id' _)).log (by positivity)
  rw [hder.deriv]
  field_simp
  ring

/-- When both limiting coefficients have Arrhenius form, Rs·Ts² times the temperature derivative of the logarithm of the first-order coefficient, at fixed total number density, equals the weighted mean (e0 + PrT·ei)/(1 + PrT) of their activation energies. -/
theorem activation_energy_at_fixed_density_eq_weighted_mean (Ms Ts Rs e0 ei A0 Ainf q0T qiT PrT EMs : ℝ) (hMs : 0 < Ms) (hTs : 0 < Ts) (hRs : 0 < Rs)
    (he0 : 0 < e0) (hei : 0 < ei) (hA0 : 0 < A0) (hAinf : 0 < Ainf)
    (eq0T : q0T = A0 * exp ((-e0) / (Rs * Ts))) (eqiT : qiT = Ainf * exp ((-ei) / (Rs * Ts)))
    (ePrT : PrT = q0T * Ms / qiT) (eEMs : EMs = (e0 + PrT * ei) / (1 + PrT)) :
    Rs * Ts ^ 2 * deriv (fun Ts ↦ log (A0 * exp ((-e0) / (Rs * Ts)) * Ms * (Ainf * exp ((-ei) / (Rs * Ts))) / (A0 * exp ((-e0) / (Rs * Ts)) * Ms + Ainf * exp ((-ei) / (Rs * Ts))))) Ts = EMs := by
  subst eEMs ePrT eqiT eq0T
  have hder : HasDerivAt (fun Ts ↦ log (A0 * exp ((-e0) / (Rs * Ts)) * Ms * (Ainf * exp ((-ei) / (Rs * Ts))) / (A0 * exp ((-e0) / (Rs * Ts)) * Ms + Ainf * exp ((-ei) / (Rs * Ts))))) _ Ts :=
    ((((((hasDerivAt_const _ (-e0)).fun_div ((hasDerivAt_id' _).const_mul Rs) (by positivity)).exp.const_mul A0).mul_const Ms).fun_mul (((hasDerivAt_const _ (-ei)).fun_div ((hasDerivAt_id' _).const_mul Rs) (by positivity)).exp.const_mul Ainf)).fun_div (((((hasDerivAt_const _ (-e0)).fun_div ((hasDerivAt_id' _).const_mul Rs) (by positivity)).exp.const_mul A0).mul_const Ms).fun_add (((hasDerivAt_const _ (-ei)).fun_div ((hasDerivAt_id' _).const_mul Rs) (by positivity)).exp.const_mul Ainf)) (by positivity)).log (by positivity)
  rw [hder.deriv]
  field_simp
  ring

/-- The apparent activation energy minus the low-pressure activation energy e0 equals ei − e0 times the ratio of the first-order coefficient to the high-pressure coefficient. -/
theorem activation_energy_excess_in_terms_of_coefficient (Ms Ts Rs e0 ei A0 Ainf q0T qiT PrT EMs kTs : ℝ) (hMs : 0 < Ms) (hTs : 0 < Ts)
    (hRs : 0 < Rs) (he0 : 0 < e0) (hei : 0 < ei) (hA0 : 0 < A0) (hAinf : 0 < Ainf)
    (eq0T : q0T = A0 * exp ((-e0) / (Rs * Ts))) (eqiT : qiT = Ainf * exp ((-ei) / (Rs * Ts)))
    (ePrT : PrT = q0T * Ms / qiT) (eEMs : EMs = (e0 + PrT * ei) / (1 + PrT))
    (ekTs : kTs = q0T * Ms * qiT / (q0T * Ms + qiT)) :
    EMs - e0 = (ei - e0) * kTs / qiT := by
  subst ekTs eEMs ePrT eqiT eq0T
  field_simp
  ring

/-- At fixed temperature, the derivative of the apparent activation energy with respect to the logarithm of the total number density is (ei − e0)·wT·(1 − wT). -/
theorem activation_energy_slope_in_log_density (Ms Ts Rs e0 ei A0 Ainf q0T qiT PrT wT : ℝ) (hMs : 0 < Ms) (hTs : 0 < Ts) (hRs : 0 < Rs)
    (he0 : 0 < e0) (hei : 0 < ei) (hA0 : 0 < A0) (hAinf : 0 < Ainf)
    (eq0T : q0T = A0 * exp ((-e0) / (Rs * Ts))) (eqiT : qiT = Ainf * exp ((-ei) / (Rs * Ts)))
    (ePrT : PrT = q0T * Ms / qiT) (ewT : wT = 1 / (1 + PrT)) :
    Ms * deriv (fun Ms ↦ (e0 + A0 * exp ((-e0) / (Rs * Ts)) * Ms / (Ainf * exp ((-ei) / (Rs * Ts))) * ei) / (1 + A0 * exp ((-e0) / (Rs * Ts)) * Ms / (Ainf * exp ((-ei) / (Rs * Ts))))) Ms = (ei - e0) * wT * (1 - wT) := by
  subst ewT ePrT eqiT eq0T
  have hder : HasDerivAt (fun Ms ↦ (e0 + A0 * exp ((-e0) / (Rs * Ts)) * Ms / (Ainf * exp ((-ei) / (Rs * Ts))) * ei) / (1 + A0 * exp ((-e0) / (Rs * Ts)) * Ms / (Ainf * exp ((-ei) / (Rs * Ts))))) _ Ms :=
    (((((hasDerivAt_id' _).const_mul (A0 * exp ((-e0) / (Rs * Ts)))).div_const (Ainf * exp ((-ei) / (Rs * Ts)))).mul_const ei).const_add e0).fun_div ((((hasDerivAt_id' _).const_mul (A0 * exp ((-e0) / (Rs * Ts)))).div_const (Ainf * exp ((-ei) / (Rs * Ts)))).const_add 1) (by positivity)
  rw [hder.deriv]
  field_simp
  ring

end GermaneDecompositionInTheLindemannFall
